import Mathlib

/-!
# Silicon deposition and etching in a Si–Cl–H gas: response matrix and yield slope

An ideal gas of SiCl₄, H₂, HCl and SiCl₂ stands over pure solid silicon that never runs out. Two reactions are coupled: (1) SiCl₄ + 2 H₂ ⇌ Si(s) + 4 HCl deposits silicon, and (2) SiCl₄ + Si(s) ⇌ 2 SiCl₂ etches it.

All amounts are per mole of SiCl₄ fed: x and y are the extents of reactions 1 and 2, w is the H₂ fed, qa, qg, qh and qb are the amounts of SiCl₄, H₂, HCl and SiCl₂, and qn is the total gas. The response matrix has the diagonal elements p11 and p22 and the off-diagonal element p12. The standard enthalpies of reactions 1 and 2 are j1 and j2.

For a single reaction at absolute temperature t, k1 and k2 are its constant standard enthalpy and entropy, each divided by the gas constant.
-/

open Real

namespace SiliconDepositionAndEtchingInA

/-- For constant positive reaction enthalpy and entropy, the derivative of the logarithm of the equilibrium constant with respect to temperature is k1/t². -/
theorem deriv_log_equilibrium_constant_temperature (k1 k2 t : ℝ) (hk1 : 0 < k1) (hk2 : 0 < k2) (ht : 0 < t) :
    deriv (fun t ↦ (-(k1 - t * k2)) / t) t = k1 / t ^ 2 := by
  have hder : HasDerivAt (fun t ↦ (-(k1 - t * k2)) / t) _ t :=
    (((hasDerivAt_id' _).mul_const k2).const_sub k1).fun_neg.fun_div (hasDerivAt_id' _) (by positivity)
  rw [hder.deriv]
  ring

/-- The composition part of the logarithmic reaction quotient of the deposition reaction, ln(qh⁴/(qa·qg²·qn)), has the derivative p11 with respect to the extent x of that reaction. -/
theorem deriv_log_deposition_quotient_deposition_extent (x y w qa qg qh qn p11 : ℝ) (hx : 0 < x) (hy : 0 < y) (hw : 0 < w) (hne : qa ≠ 0)
    (hne1 : qg ≠ 0) (eqa : qa = 1 - x - y) (eqg : qg = w - 2 * x) (eqh : qh = 4 * x)
    (eqn : qn = 1 + w + x + y) (ep11 : p11 = 1 / qa + 4 / qg + 16 / qh - 1 / qn) :
    deriv (fun x ↦ 4 * log (4 * x) - log (1 - x - y) - 2 * log (w - 2 * x) - log (1 + w + x + y)) x = p11 := by
  subst ep11 eqn eqh eqg eqa
  have hder : HasDerivAt (fun x ↦ 4 * log (4 * x) - log (1 - x - y) - 2 * log (w - 2 * x) - log (1 + w + x + y)) _ x :=
    ((((((hasDerivAt_id' _).const_mul 4).log (by positivity)).const_mul 4).fun_sub ((((hasDerivAt_id' _).const_sub 1).sub_const y).log (by positivity))).fun_sub (((((hasDerivAt_id' _).const_mul 2).const_sub w).log (by positivity)).const_mul 2)).fun_sub ((((hasDerivAt_id' _).const_add (1 + w)).add_const y).log (by positivity))
  rw [hder.deriv]
  ring

/-- The same logarithmic quotient of the deposition reaction has the derivative p12 with respect to the extent y of the etching reaction. -/
theorem deriv_log_deposition_quotient_etching_extent (x y w qa qn p12 : ℝ) (hx : 0 < x) (hy : 0 < y) (hw : 0 < w) (hne : qa ≠ 0)
    (eqa : qa = 1 - x - y) (eqn : qn = 1 + w + x + y) (ep12 : p12 = 1 / qa - 1 / qn) :
    deriv (fun y ↦ 4 * log (4 * x) - log (1 - x - y) - 2 * log (w - 2 * x) - log (1 + w + x + y)) y = p12 := by
  subst ep12 eqn eqa
  have hder : HasDerivAt (fun y ↦ 4 * log (4 * x) - log (1 - x - y) - 2 * log (w - 2 * x) - log (1 + w + x + y)) _ y :=
    (((((hasDerivAt_id' _).const_sub (1 - x)).log (by positivity)).const_sub (4 * log (4 * x))).sub_const (2 * log (w - 2 * x))).fun_sub (((hasDerivAt_id' _).const_add (1 + w + x)).log (by positivity))
  rw [hder.deriv]
  ring

/-- The composition part of the logarithmic reaction quotient of the etching reaction, ln(qb²/(qa·qn)), has the derivative p22 with respect to the extent y of that reaction. -/
theorem deriv_log_etching_quotient_etching_extent (x y w qa qb qn p22 : ℝ) (hx : 0 < x) (hy : 0 < y) (hw : 0 < w) (hne : qa ≠ 0)
    (eqa : qa = 1 - x - y) (eqb : qb = 2 * y) (eqn : qn = 1 + w + x + y)
    (ep22 : p22 = 1 / qa + 4 / qb - 1 / qn) :
    deriv (fun y ↦ 2 * log (2 * y) - log (1 - x - y) - log (1 + w + x + y)) y = p22 := by
  subst ep22 eqn eqb eqa
  have hder : HasDerivAt (fun y ↦ 2 * log (2 * y) - log (1 - x - y) - log (1 + w + x + y)) _ y :=
    (((((hasDerivAt_id' _).const_mul 2).log (by positivity)).const_mul 2).fun_sub (((hasDerivAt_id' _).const_sub (1 - x)).log (by positivity))).fun_sub (((hasDerivAt_id' _).const_add (1 + w + x)).log (by positivity))
  rw [hder.deriv]
  ring

/-- The numerator of the temperature slope of the silicon yield, j1(p22 + p12) − j2(p11 + p12), is written out in terms of the two reaction enthalpies and the gas amounts. -/
theorem yield_slope_numerator_in_gas_amounts (x y w j1 j2 qa qg qh qn p11 p12 qb p22 : ℝ) (hx : 0 < x) (hy : 0 < y) (hw : 0 < w)
    (hj1 : 0 < j1) (hj2 : 0 < j2) (hne : qa ≠ 0) (hne1 : qg ≠ 0) (eqa : qa = 1 - x - y)
    (eqg : qg = w - 2 * x) (eqh : qh = 4 * x) (eqn : qn = 1 + w + x + y)
    (ep11 : p11 = 1 / qa + 4 / qg + 16 / qh - 1 / qn) (ep12 : p12 = 1 / qa - 1 / qn)
    (eqb : qb = 2 * y) (ep22 : p22 = 1 / qa + 4 / qb - 1 / qn) :
    j1 * (p22 + p12) - j2 * (p11 + p12) = 2 * (j1 - j2) * (1 / qa - 1 / qn) + 4 * j1 / qb - j2 * (4 / qg + 16 / qh) := by
  subst ep22 eqb ep12 ep11 eqn eqh eqg eqa
  ring

end SiliconDepositionAndEtchingInA
